import Mathlib

/-!
# Charge and quantum capacitance of a one-electron double quantum dot

A double quantum dot holds one electron, with one orbital state per dot. The two states are coupled, and the energy levels are ±W/2, where W = √(ε² + Δ²) is the level spacing, ε the detuning between the dots and Δ the minimum gap. In thermal equilibrium the free energy is F = −kT·log(2 cosh(W/2kT)).

In the theorems, ep is ε, d is Δ and t is the thermal energy kT. The lever-arm difference of the gate is a, and v is the elementary charge times the gate voltage measured from the anticrossing, so that the detuning is a·v. The level spacing W is called Ws where the detuning is ep, and Wv where it is a·v. The quantum capacitance, divided by the square of the elementary charge and taken without its thermal factor tanh(W/2kT), is a²d²/(2W³).
-/

open Real

namespace ChargeAndQuantumCapacitanceOfA

/-- The derivative of −F with respect to the detuning is half the ground-state polarisation ε/W times the thermal population difference tanh(W/2kT). -/
theorem deriv_neg_free_energy_wrt_detuning (ep d t Ws : ℝ) (hep : 0 < ep) (hd : 0 < d) (ht : 0 < t) (eWs : Ws = √(ep ^ 2 + d ^ 2)) :
    deriv (fun ep ↦ t * log (2 * cosh (√(ep ^ 2 + d ^ 2) / (2 * t)))) ep = ep / (2 * Ws) * tanh (Ws / (2 * t)) := by
  subst eWs
  have hder : HasDerivAt (fun ep ↦ t * log (2 * cosh (√(ep ^ 2 + d ^ 2) / (2 * t)))) _ ep :=
    (((((((hasDerivAt_id' _).fun_pow 2).add_const (d ^ 2)).sqrt (by positivity)).div_const (2 * t)).cosh.const_mul 2).log (by positivity)).const_mul t
  rw [hder.deriv]
  simp only [Real.sinh_eq, Real.cosh_eq, Real.tanh_eq_sinh_div_cosh]
  field_simp
  ring

/-- At fixed gate voltage and gap, the quantum capacitance without its thermal factor has the logarithmic derivative 2 − 3ε²/W² with respect to the lever-arm difference, where ε = a·v. -/
theorem log_deriv_quantum_capacitance_wrt_lever_arm (d a v Wv : ℝ) (hd : 0 < d) (ha : 0 < a) (hv : 0 < v) (eWv : Wv = √((a * v) ^ 2 + d ^ 2)) :
    a * deriv (fun a ↦ log (a ^ 2 * d ^ 2 / (2 * (√((a * v) ^ 2 + d ^ 2)) ^ 3))) a = 2 - 3 * (a * v) ^ 2 / Wv ^ 2 := by
  subst eWv
  have hder : HasDerivAt (fun a ↦ log (a ^ 2 * d ^ 2 / (2 * (√((a * v) ^ 2 + d ^ 2)) ^ 3))) _ a :=
    ((((hasDerivAt_id' _).fun_pow 2).mul_const (d ^ 2)).fun_div (((((((hasDerivAt_id' _).mul_const v).fun_pow 2).add_const (d ^ 2)).sqrt (by positivity)).fun_pow 3).const_mul 2) (by positivity)).log (by positivity)
  rw [hder.deriv]
  field_simp
  ring

end ChargeAndQuantumCapacitanceOfA
